import Mathlib

/-!
# Local reaction order in unimolecular falloff: the Lindemann and Troe terms

PH₃, dilute in H₂, decomposes in the gas phase with rate constant k = k∞ · y/(1 + y) · F. Here y = k₀[M]/k∞ > 0 is the reduced pressure, [M] the concentration of the collision partner H₂, k₀[M] the low-pressure limit and k∞ the high-pressure limit of k. The Lindemann mechanism assumes F = 1. The symmetric Troe form assumes ln F = ln F_c/(1 + L²) with L = log₁₀ y, and the centre factor is taken as F_c = exp(−w), where w = T/T* > 0 is the ratio of the temperature T to a model parameter T*. At fixed temperature, the local order n = ∂ln k/∂ln[M] is the sum of y · d/dy of ln(y/(1 + y)) and of ln F. In the theorems, log is the natural logarithm, so L is log y / log 10.
-/

open Real

namespace LocalReactionOrderInUnimolecularFalloff

/-- The derivative of ln(y/(1 + y)) with respect to ln y, which is the local order in the Lindemann mechanism, equals 1/(1 + y). -/
theorem lindemann_factor_log_derivative (y : ℝ) (hy : 0 < y) :
    y * deriv (fun y ↦ log (y / (1 + y))) y = 1 / (1 + y) := by
  have hder : HasDerivAt (fun y ↦ log (y / (1 + y))) _ y :=
    ((hasDerivAt_id' _).fun_div ((hasDerivAt_id' _).const_add 1) (by positivity)).log (by positivity)
  rw [hder.deriv]
  field_simp
  ring

/-- At fixed w, the derivative of ln F = −w/(1 + L²) with respect to ln y, which is the Troe factor's contribution to the local order, equals 2wL/(ln 10 · (1 + L²)²), where L = log₁₀ y. -/
theorem troe_factor_log_derivative (y w : ℝ) (hy : 0 < y) (hw : 0 < w) (hne : 1 + (log y / log 10) ^ 2 ≠ 0)
    (hne1 : log 10 ≠ 0) (hne2 : log 10 * (1 + (log y / log 10) ^ 2) ^ 2 ≠ 0) :
    y * deriv (fun y ↦ (-w) / (1 + (log y / log 10) ^ 2)) y = 2 * w * (log y / log 10) / (log 10 * (1 + (log y / log 10) ^ 2) ^ 2) := by
  have hder : HasDerivAt (fun y ↦ (-w) / (1 + (log y / log 10) ^ 2)) _ y :=
    (hasDerivAt_const _ (-w)).fun_div (((((hasDerivAt_id' _).log (by positivity)).div_const (log 10)).fun_pow 2).const_add 1) hne
  rw [hder.deriv]
  grind

end LocalReactionOrderInUnimolecularFalloff
